import Mathlib

/-!
# Side lengths, ring counts and area of a growing boron nitride domain

A flat hexagonal boron nitride domain has straight zigzag sides of two alternating families, one boron-terminated and the other nitrogen-terminated. The sides of families 1 and 2 move outward along their normals at constant speeds v1 and v2. For growth from a point, t is the time since the start. While 1/2 < v1/v2 < 2, the domain is a hexagon with side lengths L₁ = 2(2·v2 − v1)·t/√3 and L₂ = 2(2·v1 − v2)·t/√3; these two expressions are taken as given.

For counting, the domain is built from closed six-atom rings. Each family-1 side contains p + 1 rings and each family-2 side q + 1 rings, corner rings included. Nr is the total number of rings, given by a large triangle minus three corner triangles. At p = 0 the domain is a triangle bounded by family 2.
-/

open Real

namespace SideLengthsRingCountsAndArea

/-- The length of a family-2 side minus that of a family-1 side is 2√3·(v1 − v2)·t. -/
theorem side_length_difference (v1 v2 t : ℝ) (hv1 : 0 < v1) (hv2 : 0 < v2) (ht : 0 < t) :
    2 * (2 * v1 - v2) * t / √3 - 2 * (2 * v2 - v1) * t / √3 = 2 * √3 * (v1 - v2) * t := by
  field_simp
  rw [Real.sq_sqrt (by positivity)]
  ring

/-- When the three family-1 sides each advance by one row, so that (p, q) becomes (p − 1, q + 2), the ring-count formula increases by 3p. -/
theorem rings_added_by_family_one_advance (p q Nr : ℝ) (hp : 0 < p) (hq : 0 < q)
    (eNr : Nr = (q + 2 * p + 1) * (q + 2 * p + 2) / 2 - 3 * p * (p + 1) / 2) :
    (q + 2 + 2 * (p - 1) + 1) * (q + 2 + 2 * (p - 1) + 2) / 2 - 3 * (p - 1) * (p - 1 + 1) / 2 - Nr = 3 * p := by
  subst eNr
  ring

/-- When the three family-2 sides each advance by one row, so that (p, q) becomes (p + 2, q − 1), the ring-count formula increases by 3q. -/
theorem rings_added_by_family_two_advance (p q Nr : ℝ) (hp : 0 < p) (hq : 0 < q)
    (eNr : Nr = (q + 2 * p + 1) * (q + 2 * p + 2) / 2 - 3 * p * (p + 1) / 2) :
    (q - 1 + 2 * (p + 2) + 1) * (q - 1 + 2 * (p + 2) + 2) / 2 - 3 * (p + 2) * (p + 2 + 1) / 2 - Nr = 3 * q := by
  subst eNr
  ring

/-- A triangular domain that grows from q + 1 to q + 4 rings per side gains 3q + 6 + 3 rings. -/
theorem rings_added_between_successive_triangles (q : ℝ) (hq : 0 < q) :
    (q + 3 + 2 * 0 + 1) * (q + 3 + 2 * 0 + 2) / 2 - 3 * 0 * (0 + 1) / 2 - ((q + 2 * 0 + 1) * (q + 2 * 0 + 2) / 2 - 3 * 0 * (0 + 1) / 2) = 3 * q + 6 + 3 := by
  ring

/-- With the side lengths for growth from a point inserted, the area expression (√3/4)·(L₁² + 4L₁L₂ + L₂²) equals √3·(4·v1·v2 − v1² − v2²)·t². -/
theorem hexagon_area_from_side_lengths (v1 v2 t : ℝ) (hv1 : 0 < v1) (hv2 : 0 < v2) (ht : 0 < t) :
    √3 / 4 * ((2 * (2 * v2 - v1) * t / √3) ^ 2 + 4 * (2 * (2 * v2 - v1) * t / √3) * (2 * (2 * v1 - v2) * t / √3) + (2 * (2 * v1 - v2) * t / √3) ^ 2) = √3 * (4 * v1 * v2 - v1 ^ 2 - v2 ^ 2) * t ^ 2 := by
  field_simp
  rw [Real.sq_sqrt (by positivity)]
  ring

end SideLengthsRingCountsAndArea
